import Mathlib

/-!
# The Ioffe-Larkin rule at a Mott transition to a spinon Fermi surface

Near the Mott transition of a half-filled two-dimensional Hubbard layer, the electron is written as the product of a neutral spinon and a charged rotor, coupled by an internal gauge field. The spinons respond to the internal vector potential av, and the rotor responds to aex − av, where aex is the external vector potential multiplied by the electron charge. The gauge action is taken to be Gaussian, so one imaginary-frequency component of a uniform field has the action

S = Pf·av²/2 + Pb·(aex − av)²/2.

Here Pf is the spinon response kernel and Pb is the rotor response kernel at that frequency. The theorems take Pf, Pb and aex to be positive real numbers.
-/

open Real

namespace TheIoffeLarkinRuleAtA

/-- At the internal vector potential av = Pb·aex/(Pf + Pb), the derivative of the spinon action with respect to av is minus that of the rotor action, so their sum is stationary there. -/
theorem action_stationary_at_induced_gauge_field (Pf Pb aex : ℝ) (hPf : 0 < Pf) (hPb : 0 < Pb) (haex : 0 < aex) :
    deriv (fun av ↦ Pf * av ^ 2 / 2) (Pb * aex / (Pf + Pb)) = -deriv (fun av ↦ Pb * (aex - av) ^ 2 / 2) (Pb * aex / (Pf + Pb)) := by
  have hder1 : HasDerivAt (fun av ↦ Pf * av ^ 2 / 2) _ (Pb * aex / (Pf + Pb)) :=
    (((hasDerivAt_id' _).fun_pow 2).const_mul Pf).div_const 2
  have hder2 : HasDerivAt (fun av ↦ Pb * (aex - av) ^ 2 / 2) _ (Pb * aex / (Pf + Pb)) :=
    ((((hasDerivAt_id' _).const_sub aex).fun_pow 2).const_mul Pb).div_const 2
  rw [hder1.deriv, hder2.deriv]
  field_simp
  ring

/-- At av = Pb·aex/(Pf + Pb), the spinon and rotor actions sum to aex²/(2(1/Pf + 1/Pb)). This is Π·aex²/2 with the Ioffe-Larkin kernel given by 1/Π = 1/Pf + 1/Pb. -/
theorem stationary_action_has_ioffe_larkin_form (Pf Pb aex : ℝ) (hPf : 0 < Pf) (hPb : 0 < Pb) (haex : 0 < aex) :
    Pf * (Pb * aex / (Pf + Pb)) ^ 2 / 2 + Pb * (aex - Pb * aex / (Pf + Pb)) ^ 2 / 2 = aex ^ 2 / (2 * (1 / Pf + 1 / Pb)) := by
  field_simp
  ring

end TheIoffeLarkinRuleAtA
